import Mathlib

/-!
# Boiling limit of a cylindrical heat pipe wick: radial conduction and onset superheat

In a heat pipe evaporator of length L, heat is conducted steadily inwards through a liquid-saturated wick of constant effective conductivity k. The wick lies between the vapour core (radius a, temperature Tᵥ, pressure pᵥ) and the inner wall (radius b, temperature Tᵥ + D); r is the radial coordinate. By Fourier's law the inward heat flow is 2πrLk·dT/dr.

A vapour embryo of radius rₙ at the wall starts growing when its pressure reaches pᵥ(1 + x), where x = (2σ/rₙ − Δp꜀)/pᵥ, with surface tension σ and capillary pressure Δp꜀. For an ideal vapour of atomic mass m and constant heat of evaporation h per unit mass, put q = k_B·Tᵥ/(m·h), with Boltzmann's constant k_B. Integrating the phase equilibrium condition gives the relative superheat at onset, D/Tᵥ = q·ln(1 + x)/(1 − q·ln(1 + x)), taken here as a premise.
-/

open Real

namespace BoilingLimitOfACylindricalHeat

/-- For the temperature profile T(r) − Tᵥ = D·ln(r/a)/ln(b/a), the inward heat flow 2πrLk·dT/dr through a cylinder of radius r equals 2πLkD/ln(b/a), whatever the radius. -/
theorem log_temperature_profile_heat_flow_independent_of_radius (r a b k L D : ℝ) (hr : 0 < r) (ha : 0 < a) (hb : 0 < b) (hk : 0 < k) (hL : 0 < L)
    (hD : 0 < D) (hne : log (b / a) ≠ 0) :
    2 * π * r * L * k * deriv (fun r ↦ D * log (r / a) / log (b / a)) r = 2 * π * L * k * D / log (b / a) := by
  have hder : HasDerivAt (fun r ↦ D * log (r / a) / log (b / a)) _ r :=
    ((((hasDerivAt_id' _).div_const a).log (by positivity)).const_mul D).div_const (log (b / a))
  rw [hder.deriv]
  field_simp

/-- The relative superheat q·ln(1 + x)/(1 − q·ln(1 + x)) has derivative q with respect to the relative excess pressure x at x = 0. -/
theorem relative_superheat_slope_at_zero_excess_pressure (q : ℝ) (hq : 0 < q) (hne : 1 - q * log (1 + 0) ≠ 0) :
    deriv (fun x ↦ q * log (1 + x) / (1 - q * log (1 + x))) 0 = q := by
  have hder : HasDerivAt (fun x ↦ q * log (1 + x) / (1 - q * log (1 + x))) _ 0 :=
    ((((hasDerivAt_id' _).const_add 1).log (by positivity)).const_mul q).fun_div (((((hasDerivAt_id' _).const_add 1).log (by positivity)).const_mul q).const_sub 1) (by positivity)
  rw [hder.deriv]
  norm_num

end BoilingLimitOfACylindricalHeat
